import Mathlib

/-!
# Derivatives of the breakdown voltage: with respect to pd for immediate onset of ionisation, with respect to E/p for delayed onset

A plane gas gap of width d at pressure p and voltage V has the uniform field E = V/d. The ionisation coefficient is α = a·p·exp(−b·p/E), with constants a and b. Each ion reaching the cathode releases γ electrons on average; no electrons are attached or lost sideways. Write ls = ln(1 + 1/γ), x = p·d and y = E/p; log is the natural logarithm.

If ionisation starts at the cathode, the breakdown condition α·d = ls gives the Paschen curve V = b·x/log(a·x/ls) for x > ls/a. If cathode electrons begin to ionise only after a potential drop u, the condition α·(d − u/E) = ls gives p·d = (ls/a)·exp(b/y) + u/y, and V is this expression times y. The theorems take these two voltage formulas as given and differentiate them, holding a, b, ls and u fixed.
-/

open Real

namespace DerivativesOfTheBreakdownVoltageWith

/-- For positive a, b, ls and x with ℓ = log(a·x/ls) ≠ 0, the Paschen expression b·x/ℓ for the breakdown voltage with immediate onset has the derivative b·(ℓ − 1)/ℓ² with respect to x = p·d. -/
theorem immediate_onset_voltage_deriv_wrt_pd (a b ls x : ℝ) (ha : 0 < a) (hb : 0 < b) (hls : 0 < ls) (hx : 0 < x)
    (hne : log (a * x / ls) ≠ 0) (hne1 : (log (a * x / ls)) ^ 2 ≠ 0) :
    deriv (fun x ↦ b * x / log (a * x / ls)) x = b * (log (a * x / ls) - 1) / (log (a * x / ls)) ^ 2 := by
  have hder : HasDerivAt (fun x ↦ b * x / log (a * x / ls)) _ x :=
    ((hasDerivAt_id' _).const_mul b).fun_div ((((hasDerivAt_id' _).const_mul a).div_const ls).log (by positivity)) hne
  rw [hder.deriv]
  field_simp

/-- For positive a, b, ls, u and y, the breakdown voltage with delayed onset, V = ((ls/a)·exp(b/y) + u/y)·y, has the derivative dV/dy = (ls/a)·exp(b/y)·(1 − b/y) with respect to the reduced field y = E/p. This derivative with respect to y does not depend on the potential drop u. -/
theorem delayed_onset_voltage_deriv_wrt_reduced_field (a b ls u y : ℝ) (ha : 0 < a) (hb : 0 < b) (hls : 0 < ls) (hu : 0 < u) (hy : 0 < y) :
    deriv (fun y ↦ (ls / a * exp (b / y) + u / y) * y) y = ls / a * exp (b / y) * (1 - b / y) := by
  have hder : HasDerivAt (fun y ↦ (ls / a * exp (b / y) + u / y) * y) _ y :=
    ((((hasDerivAt_const _ b).fun_div (hasDerivAt_id' _) (by positivity)).exp.const_mul (ls / a)).fun_add ((hasDerivAt_const _ u).fun_div (hasDerivAt_id' _) (by positivity))).fun_mul (hasDerivAt_id' _)
  rw [hder.deriv]
  field_simp
  ring

end DerivativesOfTheBreakdownVoltageWith
